import Mathlib

/-!
# Sensitivity of the phosphorus weight fraction in borophosphosilicate glass

A borophosphosilicate film grows from SiH₄, PH₃, B₂H₆ and oxygen at constant feeds. It is assumed to contain only Si, P, B and O, fully oxidised to SiO₂, P₂O₅ and B₂O₃.

Here aP is the atomic mass of phosphorus, mSi the mass of one SiO₂ unit, and mP and mB half the masses of P₂O₅ and B₂O₃ units. With the film's atomic ratios x = P/Si and y = B/Si, its mass per silicon atom is Ds = mSi + mP·x + mB·y. The weight fraction of elemental phosphorus is w_P = aP·x/Ds.

The standard flows of SiH₄, PH₃ and B₂H₆ are fSi, fP and fB. The phosphorus and boron incorporation efficiencies relative to silicon, eP and eB, give x = eP·fP/fSi and y = 2·eB·fB/fSi (diborane carries two boron atoms). Df is Ds expressed in flows. All quantities are positive; log is the natural logarithm.
-/

open Real

namespace SensitivityOfThePhosphorusWeightFraction

/-- At fixed B/Si ratio y, the logarithmic sensitivity x·∂(ln w_P)/∂x of the phosphorus weight fraction to the P/Si ratio equals 1 − mP·x/Ds, one minus the weight fraction of P₂O₅. -/
theorem phosphorus_fraction_sensitivity_to_phosphorus_ratio (aP mSi mP mB x y Ds : ℝ) (haP : 0 < aP) (hmSi : 0 < mSi) (hmP : 0 < mP) (hmB : 0 < mB)
    (hx : 0 < x) (hy : 0 < y) (eDs : Ds = mSi + mP * x + mB * y) :
    x * deriv (fun x ↦ log (aP * x / (mSi + mP * x + mB * y))) x = 1 - mP * x / Ds := by
  subst eDs
  have hder : HasDerivAt (fun x ↦ log (aP * x / (mSi + mP * x + mB * y))) _ x :=
    (((hasDerivAt_id' _).const_mul aP).fun_div ((((hasDerivAt_id' _).const_mul mP).const_add mSi).add_const (mB * y)) (by positivity)).log (by positivity)
  rw [hder.deriv]
  field_simp

/-- At fixed P/Si ratio x, the logarithmic sensitivity y·∂(ln w_P)/∂y of the phosphorus weight fraction to the B/Si ratio equals −mB·y/Ds, the negative of the weight fraction of B₂O₃. -/
theorem phosphorus_fraction_sensitivity_to_boron_ratio (aP mSi mP mB x y Ds : ℝ) (haP : 0 < aP) (hmSi : 0 < mSi) (hmP : 0 < mP) (hmB : 0 < mB)
    (hx : 0 < x) (hy : 0 < y) (eDs : Ds = mSi + mP * x + mB * y) :
    y * deriv (fun y ↦ log (aP * x / (mSi + mP * x + mB * y))) y = (-mB) * y / Ds := by
  subst eDs
  have hder : HasDerivAt (fun y ↦ log (aP * x / (mSi + mP * x + mB * y))) _ y :=
    ((hasDerivAt_const _ (aP * x)).fun_div (((hasDerivAt_id' _).const_mul mB).const_add (mSi + mP * x)) (by positivity)).log (by positivity)
  rw [hder.deriv]
  field_simp
  ring

/-- At fixed dopant flows and fixed incorporation efficiencies, the logarithmic sensitivity fSi·∂(ln w_P)/∂fSi of the phosphorus weight fraction to the silane flow equals −mSi/Df, the negative of the weight fraction of SiO₂. -/
theorem phosphorus_fraction_sensitivity_to_silane_flow (fSi fP fB eP eB aP mSi mP mB Df : ℝ) (hfSi : 0 < fSi) (hfP : 0 < fP) (hfB : 0 < fB)
    (heP : 0 < eP) (heB : 0 < eB) (haP : 0 < aP) (hmSi : 0 < mSi) (hmP : 0 < mP)
    (hmB : 0 < mB) (eDf : Df = mSi + mP * eP * fP / fSi + 2 * mB * eB * fB / fSi) :
    fSi * deriv (fun fSi ↦ log (aP * eP * fP / (fSi * (mSi + mP * eP * fP / fSi + 2 * mB * eB * fB / fSi)))) fSi = (-mSi) / Df := by
  subst eDf
  have hder : HasDerivAt (fun fSi ↦ log (aP * eP * fP / (fSi * (mSi + mP * eP * fP / fSi + 2 * mB * eB * fB / fSi)))) _ fSi :=
    ((hasDerivAt_const _ (aP * eP * fP)).fun_div ((hasDerivAt_id' _).fun_mul ((((hasDerivAt_const _ (mP * eP * fP)).fun_div (hasDerivAt_id' _) (by positivity)).const_add mSi).fun_add ((hasDerivAt_const _ (2 * mB * eB * fB)).fun_div (hasDerivAt_id' _) (by positivity)))) (by positivity)).log (by positivity)
  rw [hder.deriv]
  field_simp
  ring

end SensitivityOfThePhosphorusWeightFraction
